import Mathlib

/-!
# Tunnel magnetoresistance with a resonant defect and direct tunnelling

Two ferromagnetic electrodes are separated by a barrier with one defect level, which lies at the Fermi energy. Electrons on the level do not interact and keep their spin. The temperature is zero. p1 and p2 are the spin polarisations of the left and right electrodes at the Fermi energy.

The level widths due to the electrodes are proportional to their densities of states for each spin, with spin averages W_L (left) and W_R (right). The left width Γ_L is much larger than the right width Γ_R, so each spin has the transmission 4Γ_R/Γ_L.

Direct tunnelling elsewhere in the barrier adds to the conductance. For parallel and antiparallel magnetisations, the direct conductance is gd(1 ± p1p2) and the resonant one gr(1 ∓ p1p2), in units of e²/h, with the upper sign for parallel. mm is (gd − gr)/(gd + gr). The magnetoresistance is G_P/G_AP − 1, where G_P and G_AP are the total parallel and antiparallel conductances.
-/

open Real

namespace TunnelMagnetoresistanceWithAResonantDefect

/-- For parallel magnetisations, the resonant transmissions of the two spins, in units of W_R/W_L, add up to 8(1 − p1p2)/(1 − p1²). -/
theorem resonant_transmission_sum_parallel (p1 p2 : ℝ) (hp1 : 0 < p1) (hp2 : 0 < p2) (hne : 1 - p1 ≠ 0) (hne1 : 1 - p1 ^ 2 ≠ 0) :
    4 * ((1 + p2) / (1 + p1) + (1 - p2) / (1 - p1)) = 8 * (1 - p1 * p2) / (1 - p1 ^ 2) := by
  field_simp
  ring

/-- When the direct and resonant conductances add, the magnetoresistance is 2·mm·p1·p2/(1 − mm·p1·p2). -/
theorem magnetoresistance_of_direct_and_resonant_conductance (p1 p2 gd gr mm : ℝ) (hp1 : 0 < p1) (hp2 : 0 < p2) (hgd : 0 < gd) (hgr : 0 < gr)
    (hne : gd * (1 - p1 * p2) + gr * (1 + p1 * p2) ≠ 0) (hne1 : 1 - mm * p1 * p2 ≠ 0)
    (emm : mm = (gd - gr) / (gd + gr)) :
    (gd * (1 + p1 * p2) + gr * (1 - p1 * p2)) / (gd * (1 - p1 * p2) + gr * (1 + p1 * p2)) - 1 = 2 * mm * p1 * p2 / (1 - mm * p1 * p2) := by
  subst emm
  grind

end TunnelMagnetoresistanceWithAResonantDefect
